import Mathlib

/-!
# Fine-structure transitions of a ²P atom in Nikitin's exponential model

An atom in an inverted ²P term (J=1/2 lies d>0 above J=3/2) collides head-on with a spherical closed-shell partner at constant speed v. The electrostatic splitting V_Π−V_Σ, written x or y, varies with distance R as exp(−αR) and is positive when Σ is lower. The two adiabatic states with axial angular momentum Ω=1/2 have the gap G, with G² = (d+x/3)²+8x²/9. They are rotated from the atomic states by the mixing angle χ, with tan 2χ = 2√2·y/(3d+y).

With w = exp(−2πd/(3ħαv)), the transition probabilities for one passage to a deep turning point are taken as given: P_Σ = w²/(1+w+w²) when Σ is lower, and P_Π = w(1+w)/(1+w+w²) when Π is lower. A complete collision has two passages. Averaged over their interference phase, the probability of quenching J=1/2 → 3/2 is taken as 2P(1−P), where P is P_Σ or P_Π.
-/

open Real

namespace FineStructureTransitionsOfAP

/-- The squared adiabatic gap (d+x/3)² + 8x²/9 equals (x+d/3)² + 8d²/9, a completed square in the electrostatic splitting x. -/
theorem gap_squared_completed_square (x d : ℝ) (hd : 0 < d) :
    (d + x / 3) ^ 2 + 8 * x ^ 2 / 9 = (x + d / 3) ^ 2 + 8 * d ^ 2 / 9 := by
  ring

/-- When Σ is lower (y > 0), the derivative of the mixing angle χ = ½ arctan(2√2·y/(3d+y)) with respect to the electrostatic splitting y is √2·d/(3G²), where G² = y² + 2yd/3 + d² is the squared gap. -/
theorem mixing_angle_derivative_sigma_lower (d y : ℝ) (hd : 0 < d) (hy : 0 < y) :
    deriv (fun y ↦ arctan (2 * √2 * y / (3 * d + y)) / 2) y = √2 * d / (3 * (y ^ 2 + 2 * y * d / 3 + d ^ 2)) := by
  have hder : HasDerivAt (fun y ↦ arctan (2 * √2 * y / (3 * d + y)) / 2) _ y :=
    (((hasDerivAt_id' _).const_mul (2 * √2)).fun_div ((hasDerivAt_id' _).const_add (3 * d)) (by positivity)).arctan.div_const 2
  rw [hder.deriv]
  field_simp
  rw [Real.sq_sqrt (by positivity)]
  ring

/-- When Π is lower, the ratio of the adiabatic-limit form w to the single-passage probability P_Π is 1 + w²/(1+w). -/
theorem adiabatic_form_over_passage_probability_pi_lower (w : ℝ) (hw : 0 < w) :
    w / (w * (1 + w) / (1 + w + w ^ 2)) = 1 + w ^ 2 / (1 + w) := by
  field_simp

/-- When Σ is lower, the phase-averaged quenching probability 2P_Σ(1−P_Σ) equals 2w²(1+w)/(1+w+w²)². -/
theorem averaged_quenching_probability_sigma_lower (w : ℝ) (hw : 0 < w) :
    2 * (w ^ 2 / (1 + w + w ^ 2)) * (1 - w ^ 2 / (1 + w + w ^ 2)) = 2 * w ^ 2 * (1 + w) / (1 + w + w ^ 2) ^ 2 := by
  field_simp
  ring

/-- When Π is lower, the phase-averaged quenching probability 2P_Π(1−P_Π) equals 2w(1+w)/(1+w+w²)². -/
theorem averaged_quenching_probability_pi_lower (w : ℝ) (hw : 0 < w) :
    2 * (w * (1 + w) / (1 + w + w ^ 2)) * (1 - w * (1 + w) / (1 + w + w ^ 2)) = 2 * w * (1 + w) / (1 + w + w ^ 2) ^ 2 := by
  field_simp
  ring

end FineStructureTransitionsOfAP
